import Mathlib

/-!
# Reduced growth barrier of a conducting filament at fixed current

A conducting filament in an oxide carries a fixed current I. Its ends are held at the temperature Ts, and heat leaves only through them. The resistivity ρ and thermal conductivity k are constant. The filament grows with an energy barrier E, and Es = E/k_B is this barrier as a temperature. The steady temperature T of the hottest point is taken as a premise, and the reduced barrier is Es/T = E/(k_B T).

In the first theorem r is the radius of a cylindrical filament of length L, T = Ts + As/r⁴ and As = I²ρL²/(8π²k). In the second, r is the conductance of the filament, T = Ts + As/r² and As = I²/(8ρk). In both, r times the derivative with respect to r is the derivative with respect to ln r.
-/

open Real

namespace ReducedGrowthBarrierOfAConducting

/-- If the temperature rise of the hottest point is inversely proportional to the fourth power of the filament radius, the derivative of the reduced barrier with respect to the logarithm of the radius is four times the reduced barrier times (1 − Ts/T). -/
theorem reduced_barrier_deriv_log_radius (r Es Ts As : ℝ) (hr : 0 < r) (hEs : 0 < Es) (hTs : 0 < Ts) (hAs : 0 < As) :
    r * deriv (fun r ↦ Es / (Ts + As / r ^ 4)) r = 4 * (Es / (Ts + As / r ^ 4)) * (1 - Ts / (Ts + As / r ^ 4)) := by
  have hder : HasDerivAt (fun r ↦ Es / (Ts + As / r ^ 4)) _ r :=
    (hasDerivAt_const _ Es).fun_div (((hasDerivAt_const _ As).fun_div ((hasDerivAt_id' _).fun_pow 4) (by positivity)).const_add Ts) (by positivity)
  rw [hder.deriv]
  field_simp
  ring

/-- If the temperature rise of the hottest point is inversely proportional to the square of the filament conductance, the derivative of the reduced barrier with respect to the logarithm of the conductance is twice the reduced barrier times (1 − Ts/T). -/
theorem reduced_barrier_deriv_log_conductance (r Es Ts As : ℝ) (hr : 0 < r) (hEs : 0 < Es) (hTs : 0 < Ts) (hAs : 0 < As) :
    r * deriv (fun r ↦ Es / (Ts + As / r ^ 2)) r = 2 * (Es / (Ts + As / r ^ 2)) * (1 - Ts / (Ts + As / r ^ 2)) := by
  have hder : HasDerivAt (fun r ↦ Es / (Ts + As / r ^ 2)) _ r :=
    (hasDerivAt_const _ Es).fun_div (((hasDerivAt_const _ As).fun_div ((hasDerivAt_id' _).fun_pow 2) (by positivity)).const_add Ts) (by positivity)
  rw [hder.deriv]
  field_simp
  ring

end ReducedGrowthBarrierOfAConducting
